import Mathlib

/-!
# Smoothing of grinding marks in a silicon etch with a finite surface reaction rate

Silicon with grinding marks of height A·cos(ky) is wet-etched; A is the amplitude, k the wavenumber and y the coordinate across the marks. One reactant diffuses quasi-steadily, with diffusivity D, through a layer of thickness d. Its concentration c is fixed at c₀ at the layer's outer edge, and the surface consumes it at rate κc per unit area. Write ell = D/κ and q = k/tanh(kd); ell = 0 means an instantaneous reaction.

To first order in A, at height z above the mean surface,
c/g = z + ell − A/(1 + ell·q)·cos(ky)·sinh(k(d − z))/sinh(kd),
where g = c₀/(d + ell) is the mean gradient. The amplitude decays exponentially with mean removal at rate q/(1 + ell·q), so the decay length is 1/q + ell. The mean etch speed is proportional to g. The theorems take these expressions as given.
-/

open Real

namespace SmoothingOfGrindingMarksInA

/-- At the outer edge z = d, the term due to the marks vanishes for every y, and the expression for c/g equals d + ell, which corresponds to c = c₀. -/
theorem concentration_at_outer_edge_unaffected_by_marks (y k d ell A : ℝ) (hk : 0 < k) (hd : 0 < d) (hell : 0 < ell) (hA : 0 < A) :
    d + ell + (-A) / (1 + ell * (k / tanh (k * d))) * cos (k * y) * sinh (k * (d - d)) / sinh (k * d) = d + ell := by
  norm_num

/-- The derivative of the decay rate per unit removal, q/(1 + ell·q), with respect to ell equals −q² at ell = 0. -/
theorem decay_rate_derivative_at_instantaneous_reaction (k d q : ℝ) (hk : 0 < k) (hd : 0 < d) (hne : 1 + 0 * (k / tanh (k * d)) ≠ 0)
    (eq : q = k / tanh (k * d)) :
    deriv (fun ell ↦ k / tanh (k * d) / (1 + ell * (k / tanh (k * d)))) 0 = -q ^ 2 := by
  subst eq
  have hder : HasDerivAt (fun ell ↦ k / tanh (k * d) / (1 + ell * (k / tanh (k * d)))) _ 0 :=
    (hasDerivAt_const _ (k / tanh (k * d))).fun_div (((hasDerivAt_id' _).mul_const (k / tanh (k * d))).const_add 1) (by positivity)
  rw [hder.deriv]
  ring

/-- The ratio of the etch time needed to reach a given amplitude to its value for an instantaneous reaction, written as (d + ell)(1/q + ell)/(d/q), equals (1 + ell·q)(1 + ell/d). -/
theorem etch_time_ratio_factorizes (k d ell q : ℝ) (hk : 0 < k) (hd : 0 < d) (hell : 0 < ell) (eq : q = k / tanh (k * d)) :
    (d + ell) * (1 / q + ell) / (d / q) = (1 + ell * q) * (1 + ell / d) := by
  subst eq
  rw [Real.tanh_eq_sinh_div_cosh]
  field_simp

end SmoothingOfGrindingMarksInA
